import Mathlib

/-!
# Steady roughness from random grooves and height-selective removal

Parallel parabolic grooves of depth D and half-width a are cut into a surface at independent random positions and times. At height z above the mean, the removed depth is multiplied by 1+z/L, where L > D is the selectivity length. The height variance σ² changes with mean removed thickness q as dσ²/dq = 2b−kσ², where b = 2D/5 and k = (2/L)(1−b/L). Here v0 is the initial variance, vq the variance after removal q, and vs the steady variance. The steady height correlation at lateral separation r is C(r) = L·B(r)/(1−B(r)/L). For 0≤r≤2a, B(r) = D(2−r/a)³((r/a)²+6r/a+4)/80 is the integral of the product of two groove profiles offset by r, divided by twice the groove's cross-sectional area. The variance equation and the expressions for B and C are taken as given.
-/

open Real

namespace SteadyRoughnessFromRandomGroovesAnd

/-- The variance 2b/k, at which roughening and levelling balance, equals vs = bL/(1 − b/L). -/
theorem steady_variance_closed_form (D L b k vs : ℝ) (hD : 0 < D) (hL : 0 < L) (hne : 1 - b / L ≠ 0) (hne1 : k ≠ 0)
    (eb : b = 2 * D / 5) (ek : k = 2 / L * (1 - b / L)) (evs : vs = b * L / (1 - b / L)) :
    2 * b / k = vs := by
  subst evs ek eb
  field_simp

/-- For q > 0, the variance vq = vs + (v0 − vs)·exp(−kq) has the derivative 2b − k·vq with respect to the mean removed thickness q. -/
theorem exponential_relaxation_solves_variance_equation (D L q v0 b k vs vq : ℝ) (hD : 0 < D) (hL : 0 < L) (hq : 0 < q) (hv0 : 0 < v0)
    (hne : 1 - b / L ≠ 0) (hne1 : 1 - 2 * D / 5 / L ≠ 0) (eb : b = 2 * D / 5)
    (ek : k = 2 / L * (1 - b / L)) (evs : vs = b * L / (1 - b / L))
    (evq : vq = vs + (v0 - vs) * exp ((-k) * q)) :
    deriv (fun q ↦ 2 * D / 5 * L / (1 - 2 * D / 5 / L) + (v0 - 2 * D / 5 * L / (1 - 2 * D / 5 / L)) * exp ((-(2 / L * (1 - 2 * D / 5 / L))) * q)) q = 2 * b - k * vq := by
  subst evq evs ek eb
  have hder : HasDerivAt (fun q ↦ 2 * D / 5 * L / (1 - 2 * D / 5 / L) + (v0 - 2 * D / 5 * L / (1 - 2 * D / 5 / L)) * exp ((-(2 / L * (1 - 2 * D / 5 / L))) * q)) _ q :=
    (((hasDerivAt_id' _).const_mul (-(2 / L * (1 - 2 * D / 5 / L)))).exp.const_mul (v0 - 2 * D / 5 * L / (1 - 2 * D / 5 / L))).const_add (2 * D / 5 * L / (1 - 2 * D / 5 / L))
  rw [hder.deriv]
  grind

/-- At q = 0, the expression vs + (v0 − vs)·exp(−kq), written out in D and L, equals the initial variance v0. -/
theorem exponential_relaxation_starts_at_initial_variance (D L v0 : ℝ) (hD : 0 < D) (hL : 0 < L) (hv0 : 0 < v0) (hne : 1 - 2 * D / 5 / L ≠ 0) :
    2 * D / 5 * L / (1 - 2 * D / 5 / L) + (v0 - 2 * D / 5 * L / (1 - 2 * D / 5 / L)) * exp ((-(2 / L * (1 - 2 * D / 5 / L))) * 0) = v0 := by
  norm_num

/-- The relative excess of the steady variance vs over its shallow-groove form bL = 2DL/5 is 2D/(5L − 2D). -/
theorem relative_excess_over_shallow_groove_variance (D L b vs : ℝ) (hD : 0 < D) (hL : 0 < L) (hne : 1 - b / L ≠ 0) (hne1 : 5 * L - 2 * D ≠ 0)
    (eb : b = 2 * D / 5) (evs : vs = b * L / (1 - b / L)) :
    vs / (b * L) - 1 = 2 * D / (5 * L - 2 * D) := by
  subst evs eb
  field_simp
  ring

/-- At separation r = 0, the steady height correlation C(r) equals the steady variance vs. -/
theorem steady_correlation_at_zero_separation_eq_variance (a D L b vs : ℝ) (ha : 0 < a) (hD : 0 < D) (hL : 0 < L) (hne : 1 - b / L ≠ 0)
    (hne1 : 1 - D * (2 - 0 / a) ^ 3 * ((0 / a) ^ 2 + 6 * 0 / a + 4) / 80 / L ≠ 0)
    (eb : b = 2 * D / 5) (evs : vs = b * L / (1 - b / L)) :
    L * (D * (2 - 0 / a) ^ 3 * ((0 / a) ^ 2 + 6 * 0 / a + 4) / 80) / (1 - D * (2 - 0 / a) ^ 3 * ((0 / a) ^ 2 + 6 * 0 / a + 4) / 80 / L) = vs := by
  subst evs eb
  ring

/-- At a separation of one groove half-width, r = a, the groove overlap B satisfies B(a)/b = 11/32. -/
theorem groove_overlap_ratio_at_half_width (a D b : ℝ) (ha : 0 < a) (hD : 0 < D) (eb : b = 2 * D / 5) :
    D * (2 - a / a) ^ 3 * ((a / a) ^ 2 + 6 * a / a + 4) / 80 / b = 11 / 32 := by
  subst eb
  field_simp
  ring

end SteadyRoughnessFromRandomGroovesAnd
